import Mathlib

/-!
# Hopping and repulsion of a two-site chain from its G₀W₀ vertex

Two electrons occupy a two-site chain with hopping t > 0 and on-site repulsion U > 0 (ħ = 1). Shifting the total static potential by +Δ on site A and −Δ on B defines the G₀W₀ vertex γ(ω) = 1 + ½∂(Σ_AA−Σ_BB)/∂Δ at Δ = 0, with self-energy Σ. Its form, taken as given, is γ(ω) = 1 + ur/2 − Cr/(1−ω²/M²). Here rr = Ω/t, with Ω the screened interaction's pole frequency, ur = U/t = rr²/4−1, M = t(1+rr) and Cr = ur²/(rr(rr+1)); fr is the closed form of γ(0)−1. Two fermion triangles cancel in γ; keeping only the triangle T₊ replaces Cr by Cr(1+rr/2). When t and U are inferred from γ(0) and γ(ω₁), their relative sensitivity to γ(ω₁) is (1−y)²/(2·Cr·y), where y = ω₁²/M².
-/

open Real

namespace HoppingAndRepulsionOfATwo

/-- For rr > 0, the static vertex correction γ(0) − 1 = ur/2 − Cr equals fr = (rr + 2)(rr³ − 8)/(16 rr (rr + 1)), a function of rr alone. -/
theorem static_vertex_correction_closed_form (rr ur Cr fr : ℝ) (hrr : 0 < rr) (eur : ur = rr ^ 2 / 4 - 1)
    (eCr : Cr = ur ^ 2 / (rr * (rr + 1)))
    (efr : fr = (rr + 2) * (rr ^ 3 - 8) / (16 * rr * (rr + 1))) :
    ur / 2 - Cr = fr := by
  subst efr eCr eur
  field_simp
  ring

/-- For y > 0, the factor (1 − y)²/y in the relative sensitivity of t and U to γ(ω₁) has the derivative −(1 − y²)/y² with respect to y. -/
theorem deriv_of_sensitivity_factor (y : ℝ) (hy : 0 < y) :
    deriv (fun y ↦ (1 - y) ^ 2 / y) y = (-(1 - y ^ 2)) / y ^ 2 := by
  have hder : HasDerivAt (fun y ↦ (1 - y) ^ 2 / y) _ y :=
    (((hasDerivAt_id' _).const_sub 1).fun_pow 2).fun_div (hasDerivAt_id' _) (by positivity)
  rw [hder.deriv]
  ring

/-- With the triangle T₊ alone and rr > 0, the static vertex correction ur/2 − Cr(1 + rr/2) equals ur/2 − ur²(rr + 2)/(2 rr (rr + 1)). -/
theorem static_correction_with_t_plus_alone (rr ur Cr : ℝ) (hrr : 0 < rr) (eur : ur = rr ^ 2 / 4 - 1)
    (eCr : Cr = ur ^ 2 / (rr * (rr + 1))) :
    ur / 2 - Cr * (1 + rr / 2) = ur / 2 - ur ^ 2 * (rr + 2) / (2 * rr * (rr + 1)) := by
  subst eCr eur
  field_simp
  ring

/-- For rr > 0, the bound (ur/2)(1 − ur/rr) minus the static vertex correction with T₊ alone equals ur²/(2 rr (rr + 1)). -/
theorem bound_minus_t_plus_static_correction (rr ur Cr : ℝ) (hrr : 0 < rr) (eur : ur = rr ^ 2 / 4 - 1)
    (eCr : Cr = ur ^ 2 / (rr * (rr + 1))) :
    ur / 2 * (1 - ur / rr) - (ur / 2 - Cr * (1 + rr / 2)) = ur ^ 2 / (2 * rr * (rr + 1)) := by
  subst eCr eur
  field_simp
  ring

/-- For rr > 0, subtracting the bound (ur/2)(1 − ur/rr) from rr/8 leaves (rr − 2 ur)²/(8 rr). -/
theorem rr_div_eight_minus_bound_eq_scaled_square (rr ur : ℝ) (hrr : 0 < rr) (eur : ur = rr ^ 2 / 4 - 1) :
    rr / 8 - ur / 2 * (1 - ur / rr) = (rr - 2 * ur) ^ 2 / (8 * rr) := by
  subst eur
  field_simp
  ring

end HoppingAndRepulsionOfATwo
